import Mathlib

/-!
# Plane-wave parameters from the Γ levels of a diamond-lattice crystal

Electron states at Γ in a diamond lattice with cubic edge a are built from the fifteen plane waves of the shells {000}, {111} and {200}, with a local potential and no spin-orbit coupling. The potential has Fourier components V(G) = Vₙ[1 + exp(−iG·τ)]/2, with Vₙ real, n = |G|²(a/2π)² and τ = (a/4)(1, 1, 1); V₁₆ = 0 is assumed.

z0 is the energy of the {000} wave before coupling, ze = ½ħ²(2π/a)²/m₀ the kinetic energy unit (m₀ is the free-electron mass), zw = V₈ and zp = |V₃ − V₁₁|. All four are taken as positive.

h1 is the Γ15 level and also the {111} diagonal element of the Γ25' block, h4 is the {200} diagonal element of that block, and h12 is the Γ12' level. The block's coupling has magnitude √2·zp; zL and zU are its lower and upper levels.
-/

open Real

namespace PlaneWaveParametersFromTheLevels

/-- Measured from the lower Γ25' level, the energy of the {000} wave before coupling is five times the Γ15 energy minus twice the Γ12' energy minus the upper Γ25' energy, all measured from that same level. -/
theorem uncoupled_000_energy_from_levels (z0 ze zw zp h1 h12 h4 zL zU : ℝ) (hz0 : 0 < z0) (hze : 0 < ze) (hzw : 0 < zw)
    (hzp : 0 < zp) (eh1 : h1 = z0 + 3 * ze - zw) (eh12 : h12 = z0 + 4 * ze - 2 * zw)
    (eh4 : h4 = z0 + 4 * ze) (ezL : zL = (h1 + h4 - √((h1 - h4) ^ 2 + 8 * zp ^ 2)) / 2)
    (ezU : zU = (h1 + h4 + √((h1 - h4) ^ 2 + 8 * zp ^ 2)) / 2) :
    5 * (h1 - zL) - 2 * (h12 - zL) - (zU - zL) = z0 - zL := by
  subst ezU ezL eh4 eh12 eh1
  ring

/-- With energies measured from the lower Γ25' level, the kinetic energy unit is half of the Γ12' energy plus the upper Γ25' energy minus three times the Γ15 energy. -/
theorem kinetic_energy_unit_from_levels (z0 ze zw zp h1 h12 h4 zL zU : ℝ) (hz0 : 0 < z0) (hze : 0 < ze) (hzw : 0 < zw)
    (hzp : 0 < zp) (eh1 : h1 = z0 + 3 * ze - zw) (eh12 : h12 = z0 + 4 * ze - 2 * zw)
    (eh4 : h4 = z0 + 4 * ze) (ezL : zL = (h1 + h4 - √((h1 - h4) ^ 2 + 8 * zp ^ 2)) / 2)
    (ezU : zU = (h1 + h4 + √((h1 - h4) ^ 2 + 8 * zp ^ 2)) / 2) :
    (h12 - zL + (zU - zL) - 3 * (h1 - zL)) / 2 = ze := by
  subst ezU ezL eh4 eh12 eh1
  ring

end PlaneWaveParametersFromTheLevels
